import Mathlib

/-!
# Particle pinning of a recrystallisation front

A recrystallisation front consumes a matrix whose only stored energy is that of its grain boundaries. Randomly placed, rigid, immobile spheres of radius r and small volume fraction f hold it back. Here g is the front's isotropic energy per unit area, gm that of the matrix boundaries, and L the mean linear intercept of the matrix grains. All five are positive.

The driving pressure is P_D = 2·gm/L. By Zener's count, each particle centred within r of the front's mean plane exerts its maximum force π·r·g at breakaway, giving the pinning pressure P_Z = 3·f·g/(2·r). A moving flat front is assumed to have a velocity proportional to P_D − P_Z, with constant mobility. A spherical grain of radius R also feels the opposing curvature pressure 2·g/R. The theorems are algebraic identities between these expressions, with the critical intercept L_c = (gm/g)·4·r/(3·f).
-/

open Real

namespace ParticlePinningOfARecrystallisationFront

/-- At the critical intercept L_c, the driving pressure 2·gm/L_c equals the Zener pinning pressure 3·f·g/(2·r). -/
theorem driving_pressure_at_critical_intercept_eq_zener_pressure (r f g gm : ℝ) (hr : 0 < r) (hf : 0 < f) (hg : 0 < g) (hgm : 0 < gm) :
    2 * gm / (gm / g * 4 * r / (3 * f)) = 3 * f * g / (2 * r) := by
  field_simp
  ring

/-- The net pressure on a flat front divided by the driving pressure, (P_D − P_Z)/P_D, equals 1 − L/L_c. -/
theorem net_over_driving_pressure_eq_one_sub_intercept_ratio (r f g gm L : ℝ) (hr : 0 < r) (hf : 0 < f) (hg : 0 < g) (hgm : 0 < gm) (hL : 0 < L) :
    (2 * gm / L - 3 * f * g / (2 * r)) / (2 * gm / L) = 1 - L / (gm / g * 4 * r / (3 * f)) := by
  field_simp
  ring

/-- For L ≠ L_c and R_c = (g/gm)·L/(1 − L/L_c), the driving pressure minus 2·g/R_c equals the Zener pressure. For L < L_c, this is the pressure balance on a spherical grain of the critical radius R_c. -/
theorem driving_minus_curvature_pressure_at_critical_radius_eq_zener_pressure (r f g gm L : ℝ) (hr : 0 < r) (hf : 0 < f) (hg : 0 < g) (hgm : 0 < gm) (hL : 0 < L)
    (hne : g / gm * L / (1 - L / (gm / g * 4 * r / (3 * f))) ≠ 0)
    (hne1 : 1 - L / (gm / g * 4 * r / (3 * f)) ≠ 0) :
    2 * gm / L - 2 * g / (g / gm * L / (1 - L / (gm / g * 4 * r / (3 * f)))) = 3 * f * g / (2 * r) := by
  field_simp
  ring

end ParticlePinningOfARecrystallisationFront
